import Mathlib

/-!
# Seed film thickness for electroplating with surface scattering

A circular metal seed film of uniform thickness z is electroplated and contacted by an equipotential ring at its edge. The solution potential is uniform, and the plating current density is proportional to the local driving voltage. Surface scattering raises the film's resistivity to 1 + w/z times the bulk value, so w is the thickness at which the resistivity is twice the bulk value. The sheet conductance divided by the bulk conductivity is then z²/(z + w), a length. The plating current is larger at the edge than at the centre, and the allowed difference, as a small fraction of the centre current, sets a minimum thickness. To leading order in this fraction, b is the minimum thickness for a film of bulk conductivity, and with surface scattering the requirement is z²/(z + w) ≥ b.
-/

open Real

namespace SeedFilmThicknessForElectroplatingWith

/-- The derivative of the sheet conductance divided by the bulk conductivity, z²/(z + w), with respect to the film thickness z is z(z + 2w)/(z + w)². -/
theorem deriv_sheet_conductance_over_bulk_conductivity (w z : ℝ) (hw : 0 < w) (hz : 0 < z) :
    deriv (fun z ↦ z ^ 2 / (z + w)) z = z * (z + 2 * w) / (z + w) ^ 2 := by
  have hder : HasDerivAt (fun z ↦ z ^ 2 / (z + w)) _ z :=
    ((hasDerivAt_id' _).fun_pow 2).fun_div ((hasDerivAt_id' _).add_const w) (by positivity)
  rw [hder.deriv]
  ring

/-- For a film of thickness b + w, the sheet conductance divided by the bulk conductivity exceeds the required value b by w²/(b + 2w). -/
theorem conductance_margin_at_thickness_b_add_w (b w : ℝ) (hb : 0 < b) (hw : 0 < w) :
    (b + w) ^ 2 / (b + 2 * w) - b = w ^ 2 / (b + 2 * w) := by
  field_simp
  ring

end SeedFilmThicknessForElectroplatingWith
